import Mathlib

/-!
# Optical bistability of two-level atoms in a resonator: identities for the state curve and its stability

Ns identical two-level atoms couple with strength gs to a laser-driven resonator mode (mean field, rotating-wave approximation, Markovian damping). The decay rates are ga (population), gp (coherence), ka (resonator energy) and ks=ka/2 (field). Cs=Ns·gs²/(ka·gp) is the cooperativity; d and th are the atomic and resonator frequencies minus the laser frequency, divided by gp and ks respectively. X=x² is the photon number divided by the saturation photon number ga·gp/(4gs²).

Steady states have scaled drive intensity Y=y²=X|F|², where F=1+2Cs/D+i(th−2Cs·d/D) and D=1+d²+X. Further, vS=1+X/(1+d²), tq=th−2Cs·d/(1+d²) and eta=2Cs·d/(1+d²)².

The scaled field is a1+i·a2. Between two atoms, s1+i·s2 is the difference in scaled polarisation and w the difference in ground-minus-excited population. At d=th=0, λ³+co2·λ²+co1·λ+co0 is the characteristic polynomial for small perturbations of the populations and the real parts of field and polarisation about a steady state.
-/

open Real

namespace OpticalBistabilityOfTwoLevelAtoms

/-- Without pure dephasing, where gp = ga/2, the saturation photon number equals ga²/(8gs²). -/
theorem saturation_photon_number_without_dephasing (gs ga : ℝ) (hgs : 0 < gs) (hga : 0 < ga) :
    ga * (ga / 2) / (4 * gs ^ 2) = ga ^ 2 / (8 * gs ^ 2) := by
  ring

/-- Without pure dephasing, where gp = ga/2, the cooperativity equals 2Ns·gs²/(ka·ga). -/
theorem cooperativity_without_dephasing (gs ga ka Ns : ℝ) (hgs : 0 < gs) (hga : 0 < ga) (hka : 0 < ka) (hNs : 0 < Ns) :
    Ns * gs ^ 2 / (ka * (ga / 2)) = 2 * Ns * gs ^ 2 / (ka * ga) := by
  ring

/-- The expression for the rate of change of (s1² + s2²)/gp + w²/ga, with the Maxwell–Bloch rates inserted for s1, s2 and w, equals −2(s1² + s2² + w²), whatever the field and the atomic detuning. -/
theorem rate_of_weighted_squared_difference_between_atoms (ga gp a1 a2 s1 s2 w d : ℝ) (hga : 0 < ga) (hgp : 0 < gp) :
    2 * (s1 * ((-gp) * (s1 - d * s2 - a1 * w)) + s2 * ((-gp) * (s2 + d * s1 - a2 * w))) / gp + 2 * w * ((-ga) * (w + a1 * s1 + a2 * s2)) / ga = (-2) * (s1 ^ 2 + s2 ^ 2 + w ^ 2) := by
  field_simp
  ring

/-- The effective resonator detuning Im F equals tq, the detuning including the shift by unsaturated atoms, plus the intensity-dependent shift eta·X/vS. -/
theorem effective_detuning_eq_unsaturated_plus_intensity_shift (X Cs d th vS : ℝ) (hX : 0 < X) (hCs : 0 < Cs) (hne : 1 + d ^ 2 ≠ 0)
    (hne1 : 1 + d ^ 2 + X ≠ 0) (hne2 : vS ≠ 0) (hne3 : (1 + d ^ 2) ^ 2 ≠ 0)
    (evS : vS = 1 + X / (1 + d ^ 2)) :
    th - 2 * Cs * d / (1 + d ^ 2 + X) = th - 2 * Cs * d / (1 + d ^ 2) + 2 * Cs * d / (1 + d ^ 2) ^ 2 * X / vS := by
  subst evS
  field_simp
  ring

/-- The state curve of the dispersive limit, Y = X[1 + (tq + eta·X)²], has the slope dY/dX = 3(eta·X)² + 4tq·eta·X + 1 + tq². -/
theorem slope_of_dispersive_state_curve (X tq eta : ℝ) (hX : 0 < X) :
    deriv (fun X ↦ X * (1 + (tq + eta * X) ^ 2)) X = 3 * (eta * X) ^ 2 + 4 * tq * eta * X + 1 + tq ^ 2 := by
  have hder : HasDerivAt (fun X ↦ X * (1 + (tq + eta * X) ^ 2)) _ X :=
    (hasDerivAt_id' _).fun_mul (((((hasDerivAt_id' _).const_mul eta).const_add tq).fun_pow 2).const_add 1)
  rw [hder.deriv]
  ring

/-- For the coefficients of the characteristic cubic at d = th = 0, the Routh–Hurwitz combination co2·co1 − co0 equals (gp + ga)[ks·co2 + ga·gp(1 + x²)] + 2Cs·ks·gp(ks + gp + ga·x²)/(1 + x²). -/
theorem resonant_hurwitz_determinant_eq_sum_of_positive_terms (ga gp ks Cs x co0 co1 co2 : ℝ) (hga : 0 < ga) (hgp : 0 < gp) (hks : 0 < ks)
    (hCs : 0 < Cs) (hx : 0 < x)
    (eco0 : co0 = ks * ga * gp * (1 + x ^ 2) * (1 + 2 * Cs * (1 - x ^ 2) / (1 + x ^ 2) ^ 2))
    (eco1 : co1 = ks * (gp + ga) + ga * gp * (1 + x ^ 2) + 2 * Cs * ks * gp / (1 + x ^ 2))
    (eco2 : co2 = ks + gp + ga) :
    co2 * co1 - co0 = (gp + ga) * (ks * co2 + ga * gp * (1 + x ^ 2)) + 2 * Cs * ks * gp * (ks + gp + ga * x ^ 2) / (1 + x ^ 2) := by
  subst eco2 eco1 eco0
  field_simp
  ring

end OpticalBistabilityOfTwoLevelAtoms
